import Mathlib

/-!
# Linewidth under Gaussian focus error: slope at best focus and deviation from the mean

The linewidth of an isolated line is modelled as CD = C0 + B·f² at every defocus f, measured from best focus. C0 is the linewidth at best focus, and B is the coefficient of f², sign included. The defocus is taken to be normally distributed with mean M (the focus offset) and standard deviation S > 0. It is written f = M + S·z, with z a standard normal variable. Since z has mean 0 and z² has mean 1, the mean linewidth in this model is C0 + B(M² + S²). The theorems are a calculus step and an algebraic identity, in which z is any real number; the value of the mean is not proved in them.
-/

open Real

namespace LinewidthUnderGaussianFocusErrorSlope

/-- The derivative of the linewidth C0 + B·f² with respect to the defocus f is zero at best focus, f = 0. -/
theorem linewidth_slope_zero_at_best_focus (B C0 : ℝ) :
    deriv (fun f ↦ C0 + B * f ^ 2) 0 = 0 := by
  have hder : HasDerivAt (fun f ↦ C0 + B * f ^ 2) _ 0 :=
    (((hasDerivAt_id' _).fun_pow 2).const_mul B).const_add C0
  rw [hder.deriv]
  ring

/-- At defocus f = M + S·z, the linewidth change B(M + S·z)² minus B(M² + S²), the mean change in the model, equals B[2·M·S·z + S²(z² − 1)]. -/
theorem linewidth_deviation_from_mean_expansion (z B M S : ℝ) (hS : 0 < S) :
    B * (M + S * z) ^ 2 - B * (M ^ 2 + S ^ 2) = B * (2 * M * S * z + S ^ 2 * (z ^ 2 - 1)) := by
  ring

end LinewidthUnderGaussianFocusErrorSlope
